import Mathlib

/-!
# Reversal temperature of chemical vapour transport with two carriers

An ideal-gas agent, in excess at fixed pressure, transports a solid through two dilute carriers in equilibrium with it. Carrier 1 holds n1 atoms of the solid and four agent particles; its molar enthalpy and entropy of formation from solid and agent are −a1 and −s1. Carrier 2 holds n2 atoms and no agent, with enthalpy a2 and entropy s2. The constants a1, a2, s1, s2 are positive.

T is temperature, r the gas constant; y, q1, q2 are the total pressure and carrier partial pressures divided by standard pressure. To leading order, the solubility (atoms carried per agent particle) is (n1·q1 + n2·q2)/y. Transport reverses at Ts, where the solubility is stationary.

The first theorem instead takes reaction enthalpy Hs = h0 + cp·T and entropy s0 + cp·ln T, with constant h0, s0 and heat capacity change cp.
-/

open Real

namespace ReversalTemperatureOfChemicalVapourTransport

/-- For a reaction with enthalpy ΔH = Hs = h0 + cp·T and entropy ΔS = s0 + cp·ln T, the temperature derivative of ln K = −(ΔH − T·ΔS)/(r·T) is Hs/(r·T²). -/
theorem van_t_hoff_with_constant_heat_capacity_change (T r h0 s0 cp Hs : ℝ) (hT : 0 < T) (hr : 0 < r) (hh0 : 0 < h0) (hs0 : 0 < s0)
    (hcp : 0 < cp) (eHs : Hs = h0 + cp * T) :
    deriv (fun T ↦ (-(h0 + cp * T - T * (s0 + cp * log T))) / (r * T)) T = Hs / (r * T ^ 2) := by
  subst eHs
  have hder : HasDerivAt (fun T ↦ (-(h0 + cp * T - T * (s0 + cp * log T))) / (r * T)) _ T :=
    ((((hasDerivAt_id' _).const_mul cp).const_add h0).fun_sub ((hasDerivAt_id' _).fun_mul ((((hasDerivAt_id' _).log (by positivity)).const_mul cp).const_add s0))).fun_neg.fun_div ((hasDerivAt_id' _).const_mul r) (by positivity)
  rw [hder.deriv]
  field_simp
  ring

/-- With the carrier pressures q1 and q2 at their leading-order equilibrium values, the temperature derivative of the solubility (n1·q1 + n2·q2)/y at fixed total pressure is (−n1·a1·q1 + n2·a2·q2)/(y·r·T²). The numerator sums the formation enthalpies, each weighted by the carrier's atom count and pressure. -/
theorem solubility_slope_eq_weighted_enthalpy_sum (T a1 a2 s1 s2 y r n1 n2 q1 q2 : ℝ) (hT : 0 < T) (ha1 : 0 < a1) (ha2 : 0 < a2)
    (hs1 : 0 < s1) (hs2 : 0 < s2) (hy : 0 < y) (hr : 0 < r) (hn1 : 0 < n1) (hn2 : 0 < n2)
    (eq1 : q1 = exp (a1 / (r * T) - s1 / r) * y ^ 4)
    (eq2 : q2 = exp ((-a2) / (r * T) + s2 / r)) :
    deriv (fun T ↦ (n1 * (exp (a1 / (r * T) - s1 / r) * y ^ 4) + n2 * exp ((-a2) / (r * T) + s2 / r)) / y) T = ((-n1) * a1 * q1 + n2 * a2 * q2) / (y * r * T ^ 2) := by
  subst eq2 eq1
  have hder : HasDerivAt (fun T ↦ (n1 * (exp (a1 / (r * T) - s1 / r) * y ^ 4) + n2 * exp ((-a2) / (r * T) + s2 / r)) / y) _ T :=
    ((((((hasDerivAt_const _ a1).fun_div ((hasDerivAt_id' _).const_mul r) (by positivity)).sub_const (s1 / r)).exp.mul_const (y ^ 4)).const_mul n1).fun_add ((((hasDerivAt_const _ (-a2)).fun_div ((hasDerivAt_id' _).const_mul r) (by positivity)).add_const (s2 / r)).exp.const_mul n2)).div_const y
  rw [hder.deriv]
  field_simp
  ring

/-- Let the reversal temperature be given by Ts = (a1 + a2)/(s1 + s2 − 4·r·ln y + r·ln(n2·a2/(n1·a1))), with nonzero denominator. Then its derivative with respect to the logarithm of the total pressure, y·dTs/dy, is 4·r·Ts²/(a1 + a2). -/
theorem reversal_temperature_log_pressure_derivative (a1 a2 s1 s2 y r n1 n2 Ts : ℝ) (ha1 : 0 < a1) (ha2 : 0 < a2) (hs1 : 0 < s1)
    (hs2 : 0 < s2) (hy : 0 < y) (hr : 0 < r) (hn1 : 0 < n1) (hn2 : 0 < n2)
    (hne : s1 + s2 - 4 * r * log y + r * log (n2 * a2 / (n1 * a1)) ≠ 0)
    (eTs : Ts = (a1 + a2) / (s1 + s2 - 4 * r * log y + r * log (n2 * a2 / (n1 * a1)))) :
    y * deriv (fun y ↦ (a1 + a2) / (s1 + s2 - 4 * r * log y + r * log (n2 * a2 / (n1 * a1)))) y = 4 * r * Ts ^ 2 / (a1 + a2) := by
  subst eTs
  have hder : HasDerivAt (fun y ↦ (a1 + a2) / (s1 + s2 - 4 * r * log y + r * log (n2 * a2 / (n1 * a1)))) _ y :=
    (hasDerivAt_const _ (a1 + a2)).fun_div (((((hasDerivAt_id' _).log (by positivity)).const_mul (4 * r)).const_sub (s1 + s2)).add_const (r * log (n2 * a2 / (n1 * a1)))) hne
  rw [hder.deriv]
  field_simp
  ring

end ReversalTemperatureOfChemicalVapourTransport
